import Mathlib

/-!
# Small-signal response of a voltage-driven p-i-n injection phase shifter

A forward-biased p-i-n diode phase shifter stores charge Qq in a neutral layer at high injection (width ww, cross-section Aa, carrier diffusion coefficient Dd, lifetime ts). The current Ii (the bias current in linearisations) obeys dQq/dt = Ii − Qq/ts. The diode voltage is 2·vt·[ln(Qq/Qi) + td·Ii/Qq], with thermal voltage vt, intrinsic charge Qi and diffusion time td = ww²/(3·Dd); for fast diffusion the td term is dropped. A source drives the diode through series resistance rs; dv is its voltage or, in the step response, the height of a small step. qstep is the excess charge at time tt after the step, rr = 2·vt/Ii the differential resistance, and tvs = ts·rs/(rs + rr) the response time. ee is the elementary charge, bb a quadratic recombination coefficient, cj the depletion capacitance, ss the Laplace variable (real here), and x scales a perturbation.
-/

open Real

namespace SmallSignalResponseOfAVoltage

/-- The mean carrier density Qq/(ee·Aa·ww) plus the parabolic diffusion correction, evaluated at the edge of the layer (distance ww/2 from the centre), equals the mean density times 1 + Ii·ww²/(12·Dd·Qq). -/
theorem edge_density_of_parabolic_profile (ww Dd Ii Aa ee Qq : ℝ) (hww : 0 < ww) (hDd : 0 < Dd) (hIi : 0 < Ii) (hAa : 0 < Aa)
    (hee : 0 < ee) (hQq : 0 < Qq) :
    Qq / (ee * Aa * ww) + Ii / (2 * ee * Aa * Dd * ww) * ((ww / 2) ^ 2 - ww ^ 2 / 12) = Qq / (ee * Aa * ww) * (1 + Ii * ww ^ 2 / (12 * Dd * Qq)) := by
  field_simp
  ring

/-- The static diode voltage 2·vt·ln(Ii·ts/Qi) has the slope 2·vt/Ii with respect to the current. -/
theorem static_differential_resistance (Ii vt Qi ts : ℝ) (hIi : 0 < Ii) (hvt : 0 < vt) (hQi : 0 < Qi) (hts : 0 < ts) :
    deriv (fun Ii ↦ 2 * vt * log (Ii * ts / Qi)) Ii = 2 * vt / Ii := by
  have hder : HasDerivAt (fun Ii ↦ 2 * vt * log (Ii * ts / Qi)) _ Ii :=
    ((((hasDerivAt_id' _).mul_const ts).div_const Qi).log (by positivity)).const_mul (2 * vt)
  rw [hder.deriv]
  field_simp

/-- For the recombination current Qq/ts + bb·Qq², where ts is the lifetime of the linear term alone, the derivative with respect to the charge (the inverse differential lifetime) is 1/ts + 2·bb·Qq. -/
theorem differential_rate_with_quadratic_recombination (Qq ts bb : ℝ) (hQq : 0 < Qq) (hts : 0 < ts) (hbb : 0 < bb) :
    deriv (fun Qq ↦ Qq / ts + bb * Qq ^ 2) Qq = 1 / ts + 2 * bb * Qq := by
  have hder : HasDerivAt (fun Qq ↦ Qq / ts + bb * Qq ^ 2) _ Qq :=
    ((hasDerivAt_id' _).div_const ts).fun_add (((hasDerivAt_id' _).fun_pow 2).const_mul bb)
  rw [hder.deriv]
  ring

/-- At fixed source voltage dv and for fast diffusion, the net charging rate is the current through rs minus the recombination current. Its derivative with respect to the charge, at the bias charge Ii·ts, is −(1 + (2·vt/Ii)/rs)/ts. -/
theorem linearised_charge_decay_rate_under_voltage_drive (Ii vt Qi ts rs dv : ℝ) (hIi : 0 < Ii) (hvt : 0 < vt) (hQi : 0 < Qi) (hts : 0 < ts)
    (hrs : 0 < rs) (hdv : 0 < dv) :
    deriv (fun Qq ↦ (dv - 2 * vt * log (Qq / Qi)) / rs - Qq / ts) (Ii * ts) = (-(1 + 2 * vt / Ii / rs)) / ts := by
  have hder : HasDerivAt (fun Qq ↦ (dv - 2 * vt * log (Qq / Qi)) / rs - Qq / ts) _ (Ii * ts) :=
    ((((((hasDerivAt_id' _).div_const Qi).log (by positivity)).const_mul (2 * vt)).const_sub dv).div_const rs).fun_sub ((hasDerivAt_id' _).div_const ts)
  rw [hder.deriv]
  field_simp
  ring

/-- For tt > 0, the excess charge qstep = ts·dv/(rs + rr)·(1 − exp(−tt/tvs)) has the time derivative dv/rs − qstep/ts − (rr/rs)·qstep/ts, as the linearised charge equation for a voltage step dv requires. -/
theorem step_response_satisfies_linearised_charge_equation (ts rs rr tt dv tvs qstep : ℝ) (hts : 0 < ts) (hrs : 0 < rs) (hrr : 0 < rr)
    (htt : 0 < tt) (hdv : 0 < dv) (etvs : tvs = ts * rs / (rs + rr))
    (eqstep : qstep = ts * dv / (rs + rr) * (1 - exp ((-tt) / tvs))) :
    deriv (fun tt ↦ ts * dv / (rs + rr) * (1 - exp ((-tt) / (ts * rs / (rs + rr))))) tt = dv / rs - qstep / ts - rr / rs * qstep / ts := by
  subst eqstep etvs
  have hder : HasDerivAt (fun tt ↦ ts * dv / (rs + rr) * (1 - exp ((-tt) / (ts * rs / (rs + rr))))) _ tt :=
    (((hasDerivAt_id' _).fun_neg.div_const (ts * rs / (rs + rr))).exp.const_sub 1).const_mul (ts * dv / (rs + rr))
  rw [hder.deriv]
  field_simp
  ring

/-- At time tt > 0 after a voltage step dv, the excess current, which is the time derivative of qstep plus the recombination term qstep/ts, equals dv/(rs + rr)·(1 + (rr/rs)·exp(−tt/tvs)). -/
theorem current_after_voltage_step (ts rs rr tt dv tvs qstep : ℝ) (hts : 0 < ts) (hrs : 0 < rs) (hrr : 0 < rr)
    (htt : 0 < tt) (hdv : 0 < dv) (etvs : tvs = ts * rs / (rs + rr))
    (eqstep : qstep = ts * dv / (rs + rr) * (1 - exp ((-tt) / tvs))) :
    deriv (fun tt ↦ ts * dv / (rs + rr) * (1 - exp ((-tt) / (ts * rs / (rs + rr))))) tt + qstep / ts = dv / (rs + rr) * (1 + rr / rs * exp ((-tt) / tvs)) := by
  subst eqstep etvs
  have hder : HasDerivAt (fun tt ↦ ts * dv / (rs + rr) * (1 - exp ((-tt) / (ts * rs / (rs + rr))))) _ tt :=
    (((hasDerivAt_id' _).fun_neg.div_const (ts * rs / (rs + rr))).exp.const_sub 1).const_mul (ts * dv / (rs + rr))
  rw [hder.deriv]
  field_simp
  ring

/-- Let the charge be Ii·ts + x·Qq and the current Ii + x·(ss + 1/ts)·Qq, where Qq here is the amplitude of the charge perturbation and ss > 0. The derivative of the diode voltage, td term included, with respect to x at x = 0 is ((2·vt/Ii)/ts)·(1 + ss·td)·Qq. -/
theorem small_signal_diode_voltage_with_diffusion_time (Ii Qq vt Qi ts ss td : ℝ) (hIi : 0 < Ii) (hQq : 0 < Qq) (hvt : 0 < vt) (hQi : 0 < Qi)
    (hts : 0 < ts) (hss : 0 < ss) (htd : 0 < td) (hne : Ii * ts + 0 * Qq ≠ 0) :
    deriv (fun x ↦ 2 * vt * (log ((Ii * ts + x * Qq) / Qi) + td * (Ii + x * (ss + 1 / ts) * Qq) / (Ii * ts + x * Qq))) 0 = 2 * vt / Ii / ts * (1 + ss * td) * Qq := by
  have hder : HasDerivAt (fun x ↦ 2 * vt * (log ((Ii * ts + x * Qq) / Qi) + td * (Ii + x * (ss + 1 / ts) * Qq) / (Ii * ts + x * Qq))) _ 0 :=
    ((((((hasDerivAt_id' _).mul_const Qq).const_add (Ii * ts)).div_const Qi).log (by positivity)).fun_add ((((((hasDerivAt_id' _).mul_const (ss + 1 / ts)).mul_const Qq).const_add Ii).const_mul td).fun_div (((hasDerivAt_id' _).mul_const Qq).const_add (Ii * ts)) (by positivity))).const_mul (2 * vt)
  rw [hder.deriv]
  field_simp
  ring

/-- With diffusion time and depletion capacitance included, the denominator of the charge response to the source voltage is rs·(1 + ss·ts) + rr·(1 + ss·td)·(1 + ss·rs·cj). Its derivative with respect to ss at ss = 0, divided by its static value rs + rr, equals tvs·(1 + rr·td/(rs·ts) + rr·cj/ts). -/
theorem first_order_response_time_with_diffusion_and_depletion (ts rs rr td cj tvs : ℝ) (hts : 0 < ts) (hrs : 0 < rs) (hrr : 0 < rr) (htd : 0 < td)
    (hcj : 0 < cj) (etvs : tvs = ts * rs / (rs + rr)) :
    deriv (fun ss ↦ rs * (1 + ss * ts) + rr * (1 + ss * td) * (1 + ss * rs * cj)) 0 / (rs + rr) = tvs * (1 + rr * td / (rs * ts) + rr * cj / ts) := by
  subst etvs
  have hder : HasDerivAt (fun ss ↦ rs * (1 + ss * ts) + rr * (1 + ss * td) * (1 + ss * rs * cj)) _ 0 :=
    ((((hasDerivAt_id' _).mul_const ts).const_add 1).const_mul rs).fun_add (((((hasDerivAt_id' _).mul_const td).const_add 1).const_mul rr).fun_mul ((((hasDerivAt_id' _).mul_const rs).mul_const cj).const_add 1))
  rw [hder.deriv]
  field_simp
  ring

end SmallSignalResponseOfAVoltage
